import Mathlib

/-!
# Bleaching of a photoresist film: closed-form solution of the Dill equations

Light enters a photoresist film at depth z = 0 and decomposes an acid generator that stays in place. Only intact generator absorbs, no light returns from the back of the film, and the refractive index stays constant. The Napierian absorption coefficient is then a times the intact fraction of the generator, so a is the coefficient of the unexposed film. The dose q is the time integral of the irradiance just inside the entrance face, and k is the decomposition rate constant with respect to dose (Dill parameter C). The closed-form solution considered here has the relative irradiance us = 1/(1 + (exp(a·z) − 1)·exp(−k·q)), which is the local irradiance divided by that just inside the entrance face, and the intact fraction Ms = exp(a·z − k·q)·us.
-/

open Real

namespace BleachingOfAPhotoresistFilmClosed

/-- At fixed depth, the derivative of the closed-form intact fraction with respect to dose equals −k times the relative irradiance times the intact fraction. -/
theorem deriv_intact_fraction_wrt_dose (a k z q us Ms : ℝ) (ha : 0 < a) (hk : 0 < k) (hz : 0 < z) (hq : 0 < q)
    (hne : 1 + (exp (a * z) - 1) * exp ((-k) * q) ≠ 0)
    (eus : us = 1 / (1 + (exp (a * z) - 1) * exp ((-k) * q)))
    (eMs : Ms = exp (a * z - k * q) * us) :
    deriv (fun q ↦ exp (a * z - k * q) * (1 / (1 + (exp (a * z) - 1) * exp ((-k) * q)))) q = (-k) * us * Ms := by
  subst eMs eus
  have hder : HasDerivAt (fun q ↦ exp (a * z - k * q) * (1 / (1 + (exp (a * z) - 1) * exp ((-k) * q)))) _ q :=
    (((hasDerivAt_id' _).const_mul k).const_sub (a * z)).exp.fun_mul ((hasDerivAt_const _ 1).fun_div ((((hasDerivAt_id' _).const_mul (-k)).exp.const_mul (exp (a * z) - 1)).const_add 1) hne)
  rw [hder.deriv]
  field_simp
  ring

/-- At the entrance face, the closed-form relative irradiance equals 1 for every positive dose. -/
theorem relative_irradiance_at_entrance_eq_one (a k q : ℝ) (ha : 0 < a) (hk : 0 < k) (hq : 0 < q)
    (hne : 1 + (exp (a * 0) - 1) * exp ((-k) * q) ≠ 0) :
    1 / (1 + (exp (a * 0) - 1) * exp ((-k) * q)) = 1 := by
  norm_num

/-- At zero dose, the closed-form intact fraction equals 1 at every positive depth. -/
theorem intact_fraction_at_zero_dose_eq_one (a k z : ℝ) (ha : 0 < a) (hk : 0 < k) (hz : 0 < z)
    (hne : 1 + (exp (a * z) - 1) * exp ((-k) * 0) ≠ 0) :
    exp (a * z - k * 0) * (1 / (1 + (exp (a * z) - 1) * exp ((-k) * 0))) = 1 := by
  norm_num

end BleachingOfAPhotoresistFilmClosed
